import Mathlib

/-!
# Dipolar zero-field splitting of a spin pair with an axial g tensor

Two identical spin-1/2 defects in a semiconductor crystal are treated as point magnetic moments a distance rr apart. Their equal g tensors are axial about the line joining them, with component a along that line and b perpendicular to it. The triplet splitting D is the energy of the m = ±1 levels minus that of m = 0, in zero field. Its magnetic dipolar part is taken to be D_dd = −K(2a² + b²)/2, with K = μ₀μ_B²/(4π rr³), where μ₀ is the vacuum permeability and μ_B the Bohr magneton. The symbol k is K itself in the first theorem, and K·rr³ = μ₀μ_B²/(4π), which does not depend on distance, in the second.
-/

open Real

namespace DipolarZeroFieldSplittingOfA

/-- The dipolar splitting for the axial g tensor minus the value from the isotropic formula −3Kg²/2 with the mean square g² = (a² + 2b²)/3 equals −K(a² − b²)/2. -/
theorem dipolar_splitting_sub_mean_square_g_splitting (a b k : ℝ) (ha : 0 < a) (hb : 0 < b) (hk : 0 < k) :
    (-k) * (2 * a ^ 2 + b ^ 2) / 2 + k * (a ^ 2 + 2 * b ^ 2) / 2 = (-k) * (a ^ 2 - b ^ 2) / 2 := by
  ring

/-- The derivative of −2D_dd = (2a² + b²)k/rr³ with respect to the distance rr between the defects is −3(2a² + b²)k/rr⁴. -/
theorem deriv_neg_two_dipolar_splitting_wrt_distance (a b k rr : ℝ) (ha : 0 < a) (hb : 0 < b) (hk : 0 < k) (hrr : 0 < rr) :
    deriv (fun rr ↦ (2 * a ^ 2 + b ^ 2) * k / rr ^ 3) rr = (-3) * (2 * a ^ 2 + b ^ 2) * k / rr ^ 4 := by
  have hder : HasDerivAt (fun rr ↦ (2 * a ^ 2 + b ^ 2) * k / rr ^ 3) _ rr :=
    (hasDerivAt_const _ ((2 * a ^ 2 + b ^ 2) * k)).fun_div ((hasDerivAt_id' _).fun_pow 3) (by positivity)
  rw [hder.deriv]
  field_simp
  ring

end DipolarZeroFieldSplittingOfA
